import Mathlib

/-!
# Spherical Bessel identities for the exchange energy of the uniform electron gas

Consider the unpolarised uniform electron gas in Hartree atomic units. Plane waves of each spin fill a sphere whose radius is the Fermi wave number k. For two points a distance ℓ apart, y = kℓ. The symbols sj0 and sj1 denote the spherical Bessel functions j₀(y) = (sin y)/y and j₁(y) = (sin y − y cos y)/y².

The premises are that the density matrix of one spin channel is γ = [k³/(2π²)] j₁(y)/y, and that the exchange energy per volume of both spins together is −∫₀^∞ 4πℓγ² dℓ = −4π[k³/(2π²)]² J/k², where J = ∫₀^∞ [j₁(y)²/y] dy.

The integrand of J is −1/4 times the derivative of j₀² + j₁². This sum tends to 1 as y → 0 and to 0 as y → ∞, so J = 1/4. These limits and the integration are not proved here.
-/

open Real

namespace SphericalBesselIdentitiesForTheExchange

/-- For y > 0, the derivative of the spherical Bessel function j₀ with respect to y is −j₁(y). -/
theorem deriv_j0_eq_neg_j1 (y sj1 : ℝ) (hy : 0 < y) (esj1 : sj1 = (sin y - y * cos y) / y ^ 2) :
    deriv (fun y ↦ sin y / y) y = -sj1 := by
  subst esj1
  have hder : HasDerivAt (fun y ↦ sin y / y) _ y :=
    (hasDerivAt_id' _).sin.fun_div (hasDerivAt_id' _) (by positivity)
  rw [hder.deriv]
  ring

/-- For y > 0, the derivative of the spherical Bessel function j₁ with respect to y is j₀(y) − 2j₁(y)/y. -/
theorem deriv_j1_eq_j0_sub_two_j1_div_y (y sj0 sj1 : ℝ) (hy : 0 < y) (esj0 : sj0 = sin y / y)
    (esj1 : sj1 = (sin y - y * cos y) / y ^ 2) :
    deriv (fun y ↦ (sin y - y * cos y) / y ^ 2) y = sj0 - 2 * sj1 / y := by
  subst esj1 esj0
  have hder : HasDerivAt (fun y ↦ (sin y - y * cos y) / y ^ 2) _ y :=
    ((hasDerivAt_id' _).sin.fun_sub ((hasDerivAt_id' _).fun_mul (hasDerivAt_id' _).cos)).fun_div ((hasDerivAt_id' _).fun_pow 2) (by positivity)
  rw [hder.deriv]
  field_simp
  ring

/-- For y > 0, the derivative of j₀² + j₁² with respect to y is −4j₁(y)²/y. -/
theorem deriv_j0_sq_add_j1_sq_eq_neg_four_j1_sq_div_y (y sj1 : ℝ) (hy : 0 < y) (esj1 : sj1 = (sin y - y * cos y) / y ^ 2) :
    deriv (fun y ↦ (sin y / y) ^ 2 + ((sin y - y * cos y) / y ^ 2) ^ 2) y = (-4) * sj1 ^ 2 / y := by
  subst esj1
  have hder : HasDerivAt (fun y ↦ (sin y / y) ^ 2 + ((sin y - y * cos y) / y ^ 2) ^ 2) _ y :=
    (((hasDerivAt_id' _).sin.fun_div (hasDerivAt_id' _) (by positivity)).fun_pow 2).fun_add ((((hasDerivAt_id' _).sin.fun_sub ((hasDerivAt_id' _).fun_mul (hasDerivAt_id' _).cos)).fun_div ((hasDerivAt_id' _).fun_pow 2) (by positivity)).fun_pow 2)
  rw [hder.deriv]
  grind

/-- For a Fermi wave number k > 0, the prefactor −4π[k³/(2π²)]²/k² of the exchange energy per volume, multiplied by the value 1/4 inserted for J, equals −k⁴/(4π³). -/
theorem exchange_prefactor_times_quarter_eq_neg_k_pow_four_div_four_pi_cubed (k : ℝ) (hk : 0 < k) :
    (-4) * π * (k ^ 3 / (2 * π ^ 2)) ^ 2 / k ^ 2 * (1 / 4) = (-k ^ 4) / (4 * π ^ 3) := by
  field_simp
  ring

end SphericalBesselIdentitiesForTheExchange
